import Mathlib

/-!
# Flat-band shift of an irradiated oxide: trap filling and field-dependent yield

Radiation creates electron–hole pairs uniformly in an oxide on silicon. At field E, the fraction escaping recombination is assumed to be Y(E) = E/(E + Ecs), with Ecs a constant field. Surviving holes travel to the interface, which holds Ns traps per unit area, of capture cross-section sg. With N filled per unit area, an arriving hole is captured with probability sg·(Ns − N). In the trap-filling theorem, x counts arrived holes per unit area.

For oxide thickness L and bias Us above the initial flat-band voltage, the field is Us/L. Far from trap saturation, the flat-band shift at fixed dose is proportional to L²·Y.

In the last theorem the electrode is charged and then disconnected, a is the initial field and x the remaining field. Collected electrons lower the field at a rate per dose proportional to Y(x).
-/

open Real

namespace FlatBandShiftOfAnIrradiated

/-- The trapped density N = Ns·(1 − exp(−sg·x)) satisfies dN/dx = sg·(Ns − N): its derivative with respect to the number x of arrived holes per unit area equals the capture probability. -/
theorem exponential_trap_filling_satisfies_capture_equation (x sg Ns : ℝ) (hx : 0 < x) (hsg : 0 < sg) (hNs : 0 < Ns) :
    deriv (fun x ↦ Ns * (1 - exp ((-sg) * x))) x = sg * (Ns - Ns * (1 - exp ((-sg) * x))) := by
  have hder : HasDerivAt (fun x ↦ Ns * (1 - exp ((-sg) * x))) _ x :=
    (((hasDerivAt_id' _).const_mul (-sg)).exp.const_sub 1).const_mul Ns
  rw [hder.deriv]
  ring

/-- At fixed bias Us, the thickness exponent L·d/dL ln(L²·Y(Us/L)) equals 1 + Us/(Us + Ecs·L), which is one plus the yield. -/
theorem thickness_exponent_at_fixed_voltage_eq_one_add_yield (L Us Ecs : ℝ) (hL : 0 < L) (hUs : 0 < Us) (hEcs : 0 < Ecs) :
    L * deriv (fun L ↦ log (L ^ 2 * (Us / L) / (Us / L + Ecs))) L = 1 + Us / (Us + Ecs * L) := by
  have hder : HasDerivAt (fun L ↦ log (L ^ 2 * (Us / L) / (Us / L + Ecs))) _ L :=
    ((((hasDerivAt_id' _).fun_pow 2).fun_mul ((hasDerivAt_const _ Us).fun_div (hasDerivAt_id' _) (by positivity))).fun_div (((hasDerivAt_const _ Us).fun_div (hasDerivAt_id' _) (by positivity)).add_const Ecs) (by positivity)).log (by positivity)
  rw [hder.deriv]
  field_simp
  ring

/-- For the disconnected electrode with initial field a, the derivative of a − x + Ecs·ln(a/x) with respect to the remaining field x is −1/Y(x), where Y(x) = x/(x + Ecs). -/
theorem disconnected_electrode_field_integral_deriv_eq_neg_inverse_yield (x a Ecs : ℝ) (hx : 0 < x) (ha : 0 < a) (hEcs : 0 < Ecs) :
    deriv (fun x ↦ a - x + Ecs * log (a / x)) x = (-1) / (x / (x + Ecs)) := by
  have hder : HasDerivAt (fun x ↦ a - x + Ecs * log (a / x)) _ x :=
    ((hasDerivAt_id' _).const_sub a).fun_add ((((hasDerivAt_const _ a).fun_div (hasDerivAt_id' _) (by positivity)).log (by positivity)).const_mul Ecs)
  rw [hder.deriv]
  field_simp
  ring

end FlatBandShiftOfAnIrradiated
